import Mathlib

/-!
# Sheet potential of a monolayer transistor channel with traps on both faces

A monolayer channel lies between two insulators, with a gate in front and a back electrode held at the potential of the grounded source. The monolayer and its two faces share one electrostatic potential phi. Traps on both faces have densities D₁ and D₂ per area and energy, constant in energy, and are in equilibrium with the local Fermi level of the electrons. The channel is in deep subthreshold, so the charge of the band electrons is neglected.

ga and ba are the capacitances per area from the sheet to the gate and to the back electrode, and ta = q²(D₁ + D₂) is that of the traps, with q the elementary charge. vg is the gate voltage. v is the local channel voltage: the local Fermi level lies q·v below that at the source. kk is the bias-independent constant of the charge balance, a charge per area. All these quantities except phi are taken as positive.
-/

open Real

namespace SheetPotentialOfAMonolayerTransistor

/-- The sheet potential phi = (ga·vg + ta·v + kk)/(ga + ba + ta) satisfies the linear charge balance of the sheet, in which the traps contribute the term −ta·(phi − v). -/
theorem sheet_potential_satisfies_charge_balance (ga ba ta vg v kk phi : ℝ) (hga : 0 < ga) (hba : 0 < ba) (hta : 0 < ta) (hvg : 0 < vg)
    (hv : 0 < v) (hkk : 0 < kk) (ephi : phi = (ga * vg + ta * v + kk) / (ga + ba + ta)) :
    ga * (phi - vg) + ba * phi = kk - ta * (phi - v) := by
  subst ephi
  field_simp
  ring

/-- For the sheet potential phi = (ga·vg + ta·v + kk)/(ga + ba + ta), the difference between phi and the local channel voltage v is (ga·vg − (ga + ba)·v + kk)/(ga + ba + ta). -/
theorem sheet_potential_minus_channel_voltage (ga ba ta vg v kk phi : ℝ) (hga : 0 < ga) (hba : 0 < ba) (hta : 0 < ta) (hvg : 0 < vg)
    (hv : 0 < v) (hkk : 0 < kk) (ephi : phi = (ga * vg + ta * v + kk) / (ga + ba + ta)) :
    phi - v = (ga * vg - (ga + ba) * v + kk) / (ga + ba + ta) := by
  subst ephi
  field_simp
  ring

end SheetPotentialOfAMonolayerTransistor
